import Mathlib

/-!
# Solvation of a spherical solute in a Debye solvent: dipole response and longitudinal relaxation

A sphere of relative permittivity ec sits in a linear, isotropic dielectric continuum; fields are quasi-static. At time t = 0 its central point charge or point dipole changes suddenly.

For the dipole, ee is the solvent's relative permittivity ε(p) at Laplace variable p > 0. Electrostatics gives the transformed solvation energy as (K/p)·[(3/2)/(ee + ec/2) − 1/ec], with K constant.

For the charge, the solvent has one Debye term: high-frequency relative permittivity ei, dielectric strength dl, static permittivity ei + dl, and Debye time tD. At a given point in the solvent, Gauss's law holds the change Dd in radial displacement constant for t > 0. The Debye equation for the change P in the relaxing radial polarisation then reads tD·dP/dt + ((ei + dl)/ei)·P = dl·Dd/ei. All variables in the theorems are assumed positive.
-/

open Real

namespace SolvationOfASphericalSoluteIn

/-- The permittivity factor (3/2)/(ee + ec/2) − 1/ec in the transformed solvation energy of a dipole equals −2(ee − ec)/(ec·(2·ee + ec)). -/
theorem dipole_solvation_factor_closed_form (ec ee : ℝ) (hec : 0 < ec) (hee : 0 < ee) :
    3 / 2 / (ee + ec / 2) - 1 / ec = (-2) * (ee - ec) / (ec * (2 * ee + ec)) := by
  field_simp
  ring

/-- For t > 0, the polarisation P(t) = (1 − ei/(ei + dl))·Dd·(1 − exp(−t/τ_L)), with the longitudinal time τ_L = ei·tD/(ei + dl), satisfies the Debye equation at fixed displacement, tD·dP/dt + ((ei + dl)/ei)·P = dl·Dd/ei. -/
theorem longitudinal_exponential_solves_debye_equation_at_fixed_displacement (t ei dl tD Dd : ℝ) (ht : 0 < t) (hei : 0 < ei) (hdl : 0 < dl) (htD : 0 < tD)
    (hDd : 0 < Dd) :
    tD * deriv (fun t ↦ (1 - ei / (ei + dl)) * Dd * (1 - exp ((-t) * (ei + dl) / (ei * tD)))) t + (ei + dl) / ei * (1 - ei / (ei + dl)) * Dd * (1 - exp ((-t) * (ei + dl) / (ei * tD))) = dl * Dd / ei := by
  have hder : HasDerivAt (fun t ↦ (1 - ei / (ei + dl)) * Dd * (1 - exp ((-t) * (ei + dl) / (ei * tD)))) _ t :=
    ((((hasDerivAt_id' _).fun_neg.mul_const (ei + dl)).div_const (ei * tD)).exp.const_sub 1).const_mul ((1 - ei / (ei + dl)) * Dd)
  rw [hder.deriv]
  field_simp
  ring

end SolvationOfASphericalSoluteIn
